import Mathlib

/-!
# The single-ladder approximation at an X-ray absorption edge

A photon lifts a core electron into a metal's flat conduction band (half-width ξ₀, density of states N₀ per spin) at zero temperature. The electrons are independent, and an immobile core hole attracts them with constant matrix element −V. In the theorems, g = N₀V > 0 is the dimensionless coupling and x > 0 is the logarithmic cutoff scale ln(ξ₀/energy). For the response χ at photon energy ω < 0, measured from threshold, x = ln(ξ₀/|ω|).

To leading logarithmic order, the electron–hole vertex γ (scattering amplitude −γ/N₀), the photon vertex Λ (bare value 1) and χ obey dΛ/dx = Λγ and dχ/dx = Λ². The single-ladder approximation keeps only the direct scattering channel and drops the equally large crossed channel, so that dγ/dx = γ². The theorems check these three differential equations for the ladder expressions γ = g/(1 − gx), Λ = 1/(1 − gx) and χ = x/(1 − gx).
-/

open Real

namespace TheSingleLadderApproximationAtAn

/-- Away from the pole gx = 1, the ladder electron–hole vertex γ = g/(1 − gx) satisfies dγ/dx = γ². -/
theorem ladder_vertex_deriv_eq_vertex_sq (g x : ℝ) (hg : 0 < g) (hx : 0 < x) (hne : 1 - g * x ≠ 0) :
    deriv (fun x ↦ g / (1 - g * x)) x = (g / (1 - g * x)) ^ 2 := by
  have hder : HasDerivAt (fun x ↦ g / (1 - g * x)) _ x :=
    (hasDerivAt_const _ g).fun_div (((hasDerivAt_id' _).const_mul g).const_sub 1) hne
  rw [hder.deriv]
  field_simp
  ring

/-- Away from the pole gx = 1, the ladder photon vertex Λ = 1/(1 − gx) satisfies dΛ/dx = Λγ, with γ = g/(1 − gx). -/
theorem ladder_photon_vertex_deriv_eq_photon_vertex_mul_vertex (g x : ℝ) (hg : 0 < g) (hx : 0 < x) (hne : 1 - g * x ≠ 0) :
    deriv (fun x ↦ 1 / (1 - g * x)) x = 1 / (1 - g * x) * (g / (1 - g * x)) := by
  have hder : HasDerivAt (fun x ↦ 1 / (1 - g * x)) _ x :=
    (hasDerivAt_const _ 1).fun_div (((hasDerivAt_id' _).const_mul g).const_sub 1) hne
  rw [hder.deriv]
  field_simp
  ring

/-- Away from the pole gx = 1, the ladder response χ = x/(1 − gx) satisfies dχ/dx = Λ², with Λ = 1/(1 − gx). -/
theorem ladder_response_deriv_eq_photon_vertex_sq (g x : ℝ) (hg : 0 < g) (hx : 0 < x) (hne : 1 - g * x ≠ 0) :
    deriv (fun x ↦ x / (1 - g * x)) x = (1 / (1 - g * x)) ^ 2 := by
  have hder : HasDerivAt (fun x ↦ x / (1 - g * x)) _ x :=
    (hasDerivAt_id' _).fun_div (((hasDerivAt_id' _).const_mul g).const_sub 1) hne
  rw [hder.deriv]
  field_simp
  ring

end TheSingleLadderApproximationAtAn
